import Mathlib

/-!
# Anion transference number and the voltage of a concentration cell

Identical metal electrodes contact a neutral, isothermal solution of one salt of that metal at different molalities. Fluxes are linear in electrochemical potential gradients, with Onsager reciprocity. Vectors appear as single components.

Pairs mean cation, anion: zp, zm charge numbers; nup, num ions per formula unit; cp, cm concentrations; fluxp, fluxm laboratory fluxes; Jp, Jm solvent-relative fluxes; gp, gm (also fp, fm) electrochemical potential gradients; Lpp, Lmm diagonal Onsager coefficients; Dp, Dm diffusion coefficients.

Further: Lx cross coefficient (assumed positive); Ssum = zp²·Lpp+2·zp·zm·Lx+zm²·Lmm; Fs Faraday's constant F; cur current density; v0 solvent velocity; f0, gmu chemical potential gradients of solvent and salt; gPhi gradient of Φ, an electrode's local equilibrium potential; c0 solvent or, where stated, salt concentration; tm solvent-relative anion transference number; tdil its ideal dilute value; dphi = (F/RT)·dφ/d(ln c), with electrostatic potential φ and salt concentration c.
-/

open Real

namespace AnionTransferenceNumberAndTheVoltage

/-- For a neutral formula unit, with gp = zp·Fs·gPhi and gmu = nup·gp + num·gm, the anion's electrochemical potential gradient is zm·Fs·gPhi + gmu/num. -/
theorem anion_electrochemical_potential_gradient (zp nup num Fs gPhi gmu gp gm zm : ℝ) (hzp : 0 < zp) (hnup : 0 < nup) (hnum : 0 < num)
    (hFs : 0 < Fs) (egp : gp = zp * Fs * gPhi) (egm : gm = (gmu - nup * gp) / num)
    (ezm : zm = (-zp) * nup / num) :
    gm = zm * Fs * gPhi + gmu / num := by
  subst ezm egm egp
  ring

/-- When the Gibbs–Duhem relation eliminates the solvent's chemical potential gradient, the dissipation (temperature times entropy production) of solvent and ion transport reduces to two ionic terms with fluxes relative to the solvent. Here c0 is the solvent concentration. -/
theorem dissipation_in_fluxes_relative_to_solvent (c0 cp cm v0 fluxp fluxm fp fm f0 : ℝ) (hc0 : 0 < c0) (hcp : 0 < cp) (hcm : 0 < cm)
    (ef0 : f0 = (-(cp * fp + cm * fm)) / c0) :
    -(c0 * v0 * f0 + fluxp * fp + fluxm * fm) = -((fluxp - cp * v0) * fp + (fluxm - cm * v0) * fm) := by
  subst ef0
  field_simp
  ring

/-- In a neutral solution, the charge-weighted sum of the ion fluxes is the same relative to the solvent as in the laboratory frame. Here c0 is the salt concentration, so the ion concentrations are nup·c0 and num·c0. -/
theorem solvent_motion_carries_no_charge (zp nup num c0 v0 fluxp fluxm zm : ℝ) (hzp : 0 < zp) (hnup : 0 < nup) (hnum : 0 < num)
    (hc0 : 0 < c0) (ezm : zm = (-zp) * nup / num) :
    zp * (fluxp - nup * c0 * v0) + zm * (fluxm - num * c0 * v0) = zp * fluxp + zm * fluxm := by
  subst ezm
  field_simp
  ring

/-- The linear flux law gives the cation flux relative to the solvent as −(zp·Lpp + zm·Lx)·Fs·gPhi − Lx·gmu/num. -/
theorem cation_flux_in_electrode_and_salt_potential_gradients (zp nup num Fs Lpp Lx gPhi gmu gp gm Jp zm : ℝ) (hzp : 0 < zp) (hnup : 0 < nup)
    (hnum : 0 < num) (hFs : 0 < Fs) (hLpp : 0 < Lpp) (hLx : 0 < Lx)
    (egp : gp = zp * Fs * gPhi) (egm : gm = (gmu - nup * gp) / num)
    (eJp : Jp = -(Lpp * gp + Lx * gm)) (ezm : zm = (-zp) * nup / num) :
    Jp = (-(zp * Lpp + zm * Lx)) * Fs * gPhi - Lx * gmu / num := by
  subst ezm eJp egm egp
  ring

/-- The linear flux law gives the anion flux relative to the solvent as −(zp·Lx + zm·Lmm)·Fs·gPhi − Lmm·gmu/num. -/
theorem anion_flux_in_electrode_and_salt_potential_gradients (zp nup num Fs Lmm Lx gPhi gmu gp gm Jm zm : ℝ) (hzp : 0 < zp) (hnup : 0 < nup)
    (hnum : 0 < num) (hFs : 0 < Fs) (hLmm : 0 < Lmm) (hLx : 0 < Lx)
    (egp : gp = zp * Fs * gPhi) (egm : gm = (gmu - nup * gp) / num)
    (eJm : Jm = -(Lx * gp + Lmm * gm)) (ezm : zm = (-zp) * nup / num) :
    Jm = (-(zp * Lx + zm * Lmm)) * Fs * gPhi - Lmm * gmu / num := by
  subst ezm eJm egm egp
  ring

/-- The current density carried by the two ion fluxes is the ohmic term −Fs²·Ssum·gPhi plus the term −Fs·(zp·Lx + zm·Lmm)·gmu/num, driven by the salt's chemical potential gradient. -/
theorem current_density_in_electrode_and_salt_potential_gradients (zp nup num Fs Lpp Lmm Lx gPhi gmu zm Ssum gp gm Jm Jp cur : ℝ) (hzp : 0 < zp)
    (hnup : 0 < nup) (hnum : 0 < num) (hFs : 0 < Fs) (hLpp : 0 < Lpp) (hLmm : 0 < Lmm)
    (hLx : 0 < Lx) (ezm : zm = (-zp) * nup / num)
    (eSsum : Ssum = zp ^ 2 * Lpp + 2 * zp * zm * Lx + zm ^ 2 * Lmm)
    (egp : gp = zp * Fs * gPhi) (egm : gm = (gmu - nup * gp) / num)
    (eJm : Jm = -(Lx * gp + Lmm * gm)) (eJp : Jp = -(Lpp * gp + Lx * gm))
    (ecur : cur = Fs * (zp * Jp + zm * Jm)) :
    cur = (-Fs ^ 2) * Ssum * gPhi - Fs * (zp * Lx + zm * Lmm) * gmu / num := by
  subst ecur eJp eJm egm egp eSsum ezm
  ring

/-- When the salt's chemical potential gradient vanishes and a nonzero current flows, the anions' share of that current, relative to the solvent, is tm = zm·(zp·Lx + zm·Lmm)/Ssum. -/
theorem anion_share_of_current_at_uniform_composition (zp nup num Fs Lpp Lmm Lx gPhi zm Ssum tm : ℝ) (hzp : 0 < zp) (hnup : 0 < nup)
    (hnum : 0 < num) (hFs : 0 < Fs) (hLpp : 0 < Lpp) (hLmm : 0 < Lmm) (hLx : 0 < Lx)
    (hne : Ssum ≠ 0)
    (hne1 : Fs * (zp * (-(Lpp * (zp * Fs * gPhi) + Lx * ((0 - nup * (zp * Fs * gPhi)) / num))) + (-zp) * nup / num * (-(Lx * (zp * Fs * gPhi) + Lmm * ((0 - nup * (zp * Fs * gPhi)) / num)))) ≠ 0)
    (ezm : zm = (-zp) * nup / num)
    (eSsum : Ssum = zp ^ 2 * Lpp + 2 * zp * zm * Lx + zm ^ 2 * Lmm)
    (etm : tm = zm * (zp * Lx + zm * Lmm) / Ssum) :
    (-zp) * nup / num * Fs * (-(Lx * (zp * Fs * gPhi) + Lmm * ((0 - nup * (zp * Fs * gPhi)) / num))) / (Fs * (zp * (-(Lpp * (zp * Fs * gPhi) + Lx * ((0 - nup * (zp * Fs * gPhi)) / num))) + (-zp) * nup / num * (-(Lx * (zp * Fs * gPhi) + Lmm * ((0 - nup * (zp * Fs * gPhi)) / num))))) = tm := by
  subst etm eSsum ezm
  grind

/-- With the same cross coefficient in both ion fluxes and Ssum nonzero, the current density is minus the conductivity Fs²·Ssum times gPhi − tm·gmu/(zp·nup·Fs). -/
theorem current_density_in_terms_of_transference_number (zp nup num Fs Lpp Lmm Lx gPhi gmu zm Ssum gp gm Jm Jp cur tm : ℝ) (hzp : 0 < zp)
    (hnup : 0 < nup) (hnum : 0 < num) (hFs : 0 < Fs) (hLpp : 0 < Lpp) (hLmm : 0 < Lmm)
    (hLx : 0 < Lx) (hne : Ssum ≠ 0) (ezm : zm = (-zp) * nup / num)
    (eSsum : Ssum = zp ^ 2 * Lpp + 2 * zp * zm * Lx + zm ^ 2 * Lmm)
    (egp : gp = zp * Fs * gPhi) (egm : gm = (gmu - nup * gp) / num)
    (eJm : Jm = -(Lx * gp + Lmm * gm)) (eJp : Jp = -(Lpp * gp + Lx * gm))
    (ecur : cur = Fs * (zp * Jp + zm * Jm)) (etm : tm = zm * (zp * Lx + zm * Lmm) / Ssum) :
    cur = (-Fs ^ 2) * Ssum * (gPhi - tm * gmu / (zp * nup * Fs)) := by
  subst etm ecur eJp eJm egm egp eSsum ezm
  grind

/-- For independently moving ions in an ideal dilute solution, the diffusion potential slope dphi = −(Dp − Dm)/(zp·Dp − zm·Dm) makes the cation and anion currents cancel. -/
theorem diffusion_potential_balances_ion_currents (zp nup num Dp Dm zm dphi : ℝ) (hzp : 0 < zp) (hnup : 0 < nup) (hnum : 0 < num)
    (hDp : 0 < Dp) (hDm : 0 < Dm) (hne : zp * Dp - zm * Dm ≠ 0)
    (ezm : zm = (-zp) * nup / num) (edphi : dphi = (-(Dp - Dm)) / (zp * Dp - zm * Dm)) :
    zp * nup * Dp * (1 + zp * dphi) = (-zm) * num * Dm * (1 + zm * dphi) := by
  subst edphi ezm
  grind

/-- In an ideal dilute solution, the Nernst slope 1/zp and the diffusion potential slope dphi, both with respect to ln c and in units of RT/F, add up to (zp − zm)·Dm/(zp·(zp·Dp − zm·Dm)). -/
theorem nernst_plus_diffusion_potential_slope (zp nup num Dp Dm zm dphi : ℝ) (hzp : 0 < zp) (hnup : 0 < nup) (hnum : 0 < num)
    (hDp : 0 < Dp) (hDm : 0 < Dm) (hne : zp * Dp - zm * Dm ≠ 0)
    (hne1 : zp * (zp * Dp - zm * Dm) ≠ 0) (ezm : zm = (-zp) * nup / num)
    (edphi : dphi = (-(Dp - Dm)) / (zp * Dp - zm * Dm)) :
    1 / zp + dphi = (zp - zm) * Dm / (zp * (zp * Dp - zm * Dm)) := by
  subst edphi ezm
  grind

/-- In a neutral formula unit, the ratio of all ions to cations is −(zp − zm)/zm. -/
theorem ion_count_ratio_from_charge_numbers (zp nup num zm : ℝ) (hzp : 0 < zp) (hnup : 0 < nup) (hnum : 0 < num) (hne : zm ≠ 0)
    (ezm : zm = (-zp) * nup / num) :
    (nup + num) / nup = (-(zp - zm)) / zm := by
  subst ezm
  field_simp
  ring

/-- In an ideal dilute solution, the slope 1/zp + dphi of Φ with respect to ln c, in units of RT/F, equals (nup + num)/(zp·nup) times the anion transference number tdil = −zm·Dm/(zp·Dp − zm·Dm). -/
theorem dilute_voltage_slope_in_terms_of_transference_number (zp nup num Dp Dm zm dphi tdil : ℝ) (hzp : 0 < zp) (hnup : 0 < nup) (hnum : 0 < num)
    (hDp : 0 < Dp) (hDm : 0 < Dm) (hne : zp * Dp - zm * Dm ≠ 0)
    (ezm : zm = (-zp) * nup / num) (edphi : dphi = (-(Dp - Dm)) / (zp * Dp - zm * Dm))
    (etdil : tdil = (-zm) * Dm / (zp * Dp - zm * Dm)) :
    1 / zp + dphi = (nup + num) * tdil / (zp * nup) := by
  subst etdil edphi ezm
  grind

end AnionTransferenceNumberAndTheVoltage
